import Mathlib

/-!
# The gate accumulation drop in the polarity gap of oxide breakdown

An n+ polysilicon gate lies on a charge-free oxide over p-silicon, biased at +Va or −Va. The gate voltage is the sum of the flat-band voltage Vf and the substrate, oxide and gate drops. At positive bias, bi is the substrate's inversion surface potential and bp the gate depletion drop. At negative bias, ba and bg are the magnitudes of the substrate and gate accumulation drops. The oxide drop magnitudes are therefore v₊ = Va − Vf − bi − bp and v₋ = Va + Vf − ba − bg.

The second theorem takes the special case of accumulation drops proportional to v₋: ba = p·v₋ and bg = lam·q1·v₋, where lam switches the gate drop on (0 neglected, 1 included). With S = Va + Vf, this gives v₋ = S/(1 + p + lam·q1), equal to v₀ = S/(1 + p) at lam = 0.
-/

open Real

namespace TheGateAccumulationDropInThe

/-- The difference v₊ − v₋ between the oxide drops at the two polarities equals −2·Vf − bi − bp + ba + bg, so the gate accumulation drop bg enters with the same sign as the substrate accumulation drop ba. -/
theorem oxide_drop_difference_with_gate_accumulation (Va Vf bi bp ba bg : ℝ) :
    Va - Vf - bi - bp - (Va + Vf - ba - bg) = (-2) * Vf - bi - bp + ba + bg := by
  ring

/-- For accumulation drops proportional to the oxide drop, with p, q1 and S positive, the first-order reduction −dv₋/dlam at lam = 0 equals q1·v₀/(1 + p). This is the gate drop evaluated at the uncorrected oxide drop v₀, divided by one plus the slope p of the substrate drop. -/
theorem first_order_oxide_drop_reduction_for_linear_accumulation_drops (p q1 S : ℝ) (hp : 0 < p) (hq1 : 0 < q1) (hS : 0 < S) (hne : 1 + p + 0 * q1 ≠ 0) :
    -deriv (fun lam ↦ S / (1 + p + lam * q1)) 0 = q1 * (S / (1 + p)) / (1 + p) := by
  have hder : HasDerivAt (fun lam ↦ S / (1 + p + lam * q1)) _ 0 :=
    (hasDerivAt_const _ S).fun_div (((hasDerivAt_id' _).mul_const q1).const_add (1 + p)) (by positivity)
  rw [hder.deriv]
  field_simp
  ring

end TheGateAccumulationDropInThe
